import Mathlib

/-!
# Thermal noise of a long-channel MOSFET from two noise sources

A long-channel MOSFET has drain-current noise 4kTγg_d0, with g_d0 the drain conductance at zero drain bias. Premises: strong inversion, drift only, constant mobility and threshold, low frequency, fixed terminal voltages, small thermal noise uncorrelated between slices. The channel is modelled by uncorrelated noise voltages sharing its resistance equally, each shifting the current in proportion to the local charge, normalised to 1 at the source terminal.

Here y = 1 − V_d/V_dsat is the normalised charge at the drain (V_d: drain voltage, V_dsat: saturation voltage), and gam is the continuous channel's γ. A single noise source sits at fraction s of the voltage drop; a pair sits at fractions 1/2 ∓ s. For s = 1/(2√3), qa and qb are the pair's source-side and drain-side charges, and `two` is its noise factor.
-/

open Real

namespace ThermalNoiseOfALongChannel

/-- The square of the normalised charge 1 − s(1 − y) at fraction s of the voltage drop expands to (1 − s)² + 2s(1 − s)y + s²y². -/
theorem single_source_charge_sq_expansion (y s : ℝ) (hy : 0 < y) (hs : 0 < s) :
    (1 - s * (1 - y)) ^ 2 = (1 - s) ^ 2 + 2 * s * (1 - s) * y + s ^ 2 * y ^ 2 := by
  ring

/-- For two noise sources at fractions 1/2 ∓ s of the voltage drop, the squares of the normalised charges (1 + y)/2 ± s(1 − y) add up to (1 + y)²/2 + 2s²(1 − y)². -/
theorem symmetric_pair_sum_of_squared_charges (y s : ℝ) (hy : 0 < y) (hs : 0 < s) :
    ((1 + y) / 2 + s * (1 - y)) ^ 2 + ((1 + y) / 2 - s * (1 - y)) ^ 2 = (1 + y) ^ 2 / 2 + 2 * s ^ 2 * (1 - y) ^ 2 := by
  ring

/-- For y > 0 and charges qa, qb = (1 + y)/2 ± (1 − y)/(2√3), the two-source noise factor (qa² + qb²)/(1 + y) equals the continuous channel's expression (2/3)(1 + y + y²)/(1 + y). -/
theorem two_source_noise_factor_eq_channel_noise_factor (y gam qa qb two : ℝ) (hy : 0 < y) (egam : gam = 2 * (1 + y + y ^ 2) / (3 * (1 + y)))
    (eqa : qa = (1 + y) / 2 + (1 - y) / (2 * √3))
    (eqb : qb = (1 + y) / 2 - (1 - y) / (2 * √3)) (etwo : two = (qa ^ 2 + qb ^ 2) / (1 + y)) :
    two = gam := by
  subst etwo eqb eqa egam
  grind

/-- For y > 0, the channel's noise factor (2/3)(1 + y + y²)/(1 + y) minus the value (1 + y)/2 of a single source at the midpoint of the voltage drop equals (1 − y)²/[6(1 + y)]. -/
theorem midpoint_source_noise_factor_deficit (y gam : ℝ) (hy : 0 < y) (egam : gam = 2 * (1 + y + y ^ 2) / (3 * (1 + y))) :
    gam - (1 + y) / 2 = (1 - y) ^ 2 / (6 * (1 + y)) := by
  subst egam
  field_simp
  ring

end ThermalNoiseOfALongChannel
